import Mathlib

/-!
# Vibration–rotation averaging of a diatomic multipole moment: angular factor and displacement moments

A ¹Σ diatomic molecule moves in the Born–Oppenheimer potential V = a₀ξ²(1+s1·ξ+s2·ξ²+s3·ξ³+…), where ξ = (R−Rₑ)/Rₑ is the relative displacement from the equilibrium bond length. The small parameter g = Bₑ/ωₑ is the rotational constant over the harmonic wavenumber, and a₀ = hcωₑ/(4g). The oscillator coordinate x is defined by ξ = lam·x, with lam² = 2g. Jq and Mq are the rotational quantum number J and its laboratory projection M. With vibrational quantum number v, uu = v+1/2, Ts = uu²+1/4 and Ss = 15uu²+7/4.

Averaging a multipole moment over vibration requires ⟨ξ⟩, ⟨ξ²⟩, ⟨ξ³⟩ and ⟨ξ⁴⟩. Their expansions through g² at J = 0 are mom1, mom2, mom3 and mom4; ener is the corresponding energy in units of hcωₑ, through order g. These expansions are hypotheses, checked against truncated recurrence relations from the radial Schrödinger equation.
-/

open Real

namespace VibrationRotationAveragingOfADiatomic

/-- With ⟨cos²ϑ⟩ = ((J+1)²−M²)/(4(J+1)²−1) + (J²−M²)/(4J²−1) for the angle ϑ between the bond and the laboratory axis, the quadrupole angular factor (3⟨cos²ϑ⟩−1)/2 equals (J(J+1)−3M²)/((2J−1)(2J+3)), for J > 0 and nonzero denominators. -/
theorem lab_quadrupole_angular_factor (Jq Mq : ℝ) (hJq : 0 < Jq) (hne : 4 * (Jq + 1) ^ 2 - 1 ≠ 0) (hne1 : 4 * Jq ^ 2 - 1 ≠ 0)
    (hne2 : (2 * Jq - 1) * (2 * Jq + 3) ≠ 0) :
    (3 * (((Jq + 1) ^ 2 - Mq ^ 2) / (4 * (Jq + 1) ^ 2 - 1) + (Jq ^ 2 - Mq ^ 2) / (4 * Jq ^ 2 - 1)) - 1) / 2 = (Jq * (Jq + 1) - 3 * Mq ^ 2) / ((2 * Jq - 1) * (2 * Jq + 3)) := by
  grind

/-- Under ξ = lam·x and g = lam²/2, the potential through its quartic term, ξ²(1+s1·ξ+s2·ξ²)/(4g) in units of hcωₑ, becomes x²/2 + s1·lam·x³/2 + s2·lam²·x⁴/2. -/
theorem quartic_potential_in_oscillator_coordinate (x lam s1 s2 : ℝ) (hx : 0 < x) (hlam : 0 < lam) :
    (lam * x) ^ 2 * (1 + s1 * lam * x + s2 * (lam * x) ^ 2) / (4 * lam ^ 2 / 2) = x ^ 2 / 2 + s1 * lam * x ^ 3 / 2 + s2 * lam ^ 2 * x ^ 4 / 2 := by
  field_simp
  ring

/-- The fourth moment mom4 = 6g²·Ts satisfies the relation 8⟨ξ⁴⟩ = 24g·ε·⟨ξ²⟩ + 12g², with the reduced energy ε and ⟨ξ²⟩ replaced by their leading values uu and 2g·uu. -/
theorem fourth_moment_satisfies_recurrence (g uu Ts mom4 : ℝ) (hg : 0 < g) (huu : 0 < uu) (eTs : Ts = uu ^ 2 + 1 / 4)
    (emom4 : mom4 = 6 * g ^ 2 * Ts) :
    8 * mom4 = 24 * g * uu * (2 * g * uu) + 12 * g ^ 2 := by
  subst emom4 eTs
  ring

/-- The moments mom3 = −s1·g²·Ss and mom4 = 6g²·Ts satisfy the relation 6⟨ξ³⟩ + 7s1·⟨ξ⁴⟩ = 16g·ε·⟨ξ⟩, with the reduced energy ε and ⟨ξ⟩ replaced by their leading values uu and −3s1·g·uu. -/
theorem third_moment_satisfies_recurrence (g uu s1 Ss mom3 Ts mom4 : ℝ) (hg : 0 < g) (huu : 0 < uu)
    (eSs : Ss = 15 * uu ^ 2 + 7 / 4) (emom3 : mom3 = (-s1) * g ^ 2 * Ss)
    (eTs : Ts = uu ^ 2 + 1 / 4) (emom4 : mom4 = 6 * g ^ 2 * Ts) :
    6 * mom3 + 7 * s1 * mom4 = 16 * g * uu * ((-3) * s1 * g * uu) := by
  subst emom4 eTs emom3 eSs
  ring

/-- The mean square displacement mom2 = 2g·uu + g²(s1²·Ss − 6s2·Ts), together with the leading third and fourth moments and the energy through order g, satisfies 4·mom2 + 5s1·mom3 + 6s2·mom4 = 8g·ener. -/
theorem second_moment_and_energy_satisfy_recurrence (g uu s1 s2 Ss Ts ener mom2 mom3 mom4 : ℝ) (hg : 0 < g) (huu : 0 < uu)
    (eSs : Ss = 15 * uu ^ 2 + 7 / 4) (eTs : Ts = uu ^ 2 + 1 / 4)
    (eener : ener = uu + g * (3 / 2 * s2 * Ts - s1 ^ 2 * Ss / 8))
    (emom2 : mom2 = 2 * g * uu + g ^ 2 * (s1 ^ 2 * Ss - 6 * s2 * Ts))
    (emom3 : mom3 = (-s1) * g ^ 2 * Ss) (emom4 : mom4 = 6 * g ^ 2 * Ts) :
    4 * mom2 + 5 * s1 * mom3 + 6 * s2 * mom4 = 8 * g * ener := by
  subst emom4 emom3 emom2 eener eTs eSs
  ring

/-- The given expansions through g² of the mean displacement and of the second, third and fourth moments satisfy 3s1·mom2 + 4s2·mom3 + 5s3·mom4 = −2·mom1. -/
theorem mean_displacement_satisfies_recurrence (g uu s1 s2 s3 Ss Ts mom1 mom2 mom3 mom4 : ℝ) (hg : 0 < g) (huu : 0 < uu)
    (eSs : Ss = 15 * uu ^ 2 + 7 / 4) (eTs : Ts = uu ^ 2 + 1 / 4)
    (emom1 : mom1 = (-3) * s1 * g * uu + g ^ 2 * ((-(3 / 2)) * s1 ^ 3 * Ss + s1 * s2 * (9 * Ts + 2 * Ss) - 15 * s3 * Ts))
    (emom2 : mom2 = 2 * g * uu + g ^ 2 * (s1 ^ 2 * Ss - 6 * s2 * Ts))
    (emom3 : mom3 = (-s1) * g ^ 2 * Ss) (emom4 : mom4 = 6 * g ^ 2 * Ts) :
    3 * s1 * mom2 + 4 * s2 * mom3 + 5 * s3 * mom4 = (-2) * mom1 := by
  subst emom4 emom3 emom2 emom1 eTs eSs
  ring

end VibrationRotationAveragingOfADiatomic
